import Mathlib

/-!
# The oxygen floor in pump-purge cycling of a load lock

A load lock of volume V is repeatedly pumped to pressure P_L and refilled with nitrogen to P_H. The gas is ideal, isothermal and well mixed; pumping preserves its composition. The walls release pure oxygen only between pump-valve closure and the end of filling.

Here r = P_L/P_H, xs is the feed's oxygen mole fraction, and g is the wall release per cycle in full charges (the chamber's content at P_H). One cycle takes the oxygen fraction x to r·x + (1−r−g)·xs + g. Its fixed point, the floor, is xfs = xs + g(1−xs)/(1−r).

For constant throughputs, u and w are the wall and feed throughputs divided by P_H·V, in full charges per unit time, and t is the wait between valve closure and filling. The fill lasts (1−r−u·t)/(u+w).
-/

open Real

namespace TheOxygenFloorInPumpPurge

/-- At fixed wall release g and feed fraction xs, the derivative of the floor with respect to the pressure ratio r at r = 0 is g(1−xs). -/
theorem floor_slope_at_zero_pressure_ratio (g xs : ℝ) (hg : 0 < g) (hxs : 0 < xs) :
    deriv (fun r ↦ xs + g * (1 - xs) / (1 - r)) 0 = g * (1 - xs) := by
  have hder : HasDerivAt (fun r ↦ xs + g * (1 - xs) / (1 - r)) _ 0 :=
    ((hasDerivAt_const _ (g * (1 - xs))).fun_div ((hasDerivAt_id' _).const_sub 1) (by positivity)).const_add xs
  rw [hder.deriv]
  ring

/-- At the wall release g = (1−r)·xs/(1−xs), the floor equals twice the oxygen fraction of the feed. -/
theorem floor_is_twice_feed_fraction_at_crossover (r xs : ℝ) (hr : 0 < r) (hxs : 0 < xs) (hne : 1 - r ≠ 0) (hne1 : 1 - xs ≠ 0) :
    xs + (1 - r) * xs / (1 - xs) * (1 - xs) / (1 - r) = 2 * xs := by
  field_simp
  ring

/-- The nitrogen fraction at the floor, 1−xfs, is the nitrogen fraction of the feed, 1−xs, times 1 − g/(1−r). -/
theorem nitrogen_fraction_at_floor_factorizes (r g xs xfs : ℝ) (hr : 0 < r) (hg : 0 < g) (hxs : 0 < xs) (hne : 1 - r ≠ 0)
    (exfs : xfs = xs + g * (1 - xs) / (1 - r)) :
    1 - xfs = (1 - xs) * (1 - g / (1 - r)) := by
  subst exfs
  ring

/-- The oxygen released by the walls during the wait and the fill, in full charges, equals φ(1−r) + (1−φ)·u·t, where φ = u/(u+w) and 1−φ = w/(u+w) are the shares of walls and feed in the total throughput. -/
theorem wall_release_over_wait_and_fill (r u w t : ℝ) (hr : 0 < r) (hu : 0 < u) (hw : 0 < w) (ht : 0 < t) :
    u * (t + (1 - r - u * t) / (u + w)) = u / (u + w) * (1 - r) + w / (u + w) * u * t := by
  field_simp
  ring

/-- The oxygen fraction of the mixed feed and wall streams, (w·xs+u)/(w+u), equals xs plus (1−xs) times the walls' share u/(u+w) of the total throughput. -/
theorem oxygen_fraction_of_mixed_feed_and_wall_streams (xs u w : ℝ) (hxs : 0 < xs) (hu : 0 < u) (hw : 0 < w) :
    (w * xs + u) / (w + u) = xs + (1 - xs) * u / (u + w) := by
  field_simp
  ring

end TheOxygenFloorInPumpPurge
